import Mathlib

/-!
# Near-prolate rigid rotor: identities on the way to Mathieu's equation

A free rigid rotor with rotational constants As > Bs > Cs about axes z, x, y has Hamiltonian As·Lz² + Bs·Lx² + Cs·Ly² (angular momentum in units of ħ). Xs, Ys, Zs stand for Lx², Ly², Lz², treated as positive real numbers. The asymmetry is bs = (Bs−Cs)/(2As−Bs−Cs), and Ns = J(J+1) is the eigenvalue of L². The reduced energy operator Lz² + bs(Lx²−Ly²) couples the Lz eigenstates with quantum numbers ms−1 and ms+1 through the matrix element (bs/2)√([Ns−ms(ms−1)][Ns−ms(ms+1)]). Mathieu's parameter is q = bs·Ns/2.

The sphero-conal angles ch (χ) and th (θ) parametrize the unit sphere by x = sin(th)·sin(ch), y = cos(ch)·√rr/√(1+bs), z = cos(th)·√pp/√(1+bs), where pp = 1−bs·cos(2ch) and rr = 1+bs−(1−bs)cos²(th). With du = dχ/√pp and dv = dθ/√rr, yu denotes ∂y/∂u = √pp·∂y/∂χ and zv denotes ∂z/∂v = √rr·∂z/∂θ.
-/

open Real

namespace NearProlateRigidRotorIdentitiesOn

/-- With the squared angular momentum components treated as positive numbers and 2As − Bs − Cs ≠ 0, the rotor energy equals (Bs+Cs)/2 times the total squared angular momentum Xs + Ys + Zs, plus As − (Bs+Cs)/2 times the reduced energy Zs + bs(Xs − Ys). -/
theorem rotor_energy_eq_isotropic_part_add_scaled_reduced_energy (As Bs Cs Xs Ys Zs : ℝ) (hAs : 0 < As) (hBs : 0 < Bs) (hCs : 0 < Cs) (hXs : 0 < Xs)
    (hYs : 0 < Ys) (hZs : 0 < Zs) (hne : 2 * As - Bs - Cs ≠ 0) :
    As * Zs + Bs * Xs + Cs * Ys = (Bs + Cs) / 2 * (Xs + Ys + Zs) + (As - (Bs + Cs) / 2) * (Zs + (Bs - Cs) / (2 * As - Bs - Cs) * (Xs - Ys)) := by
  grind

/-- For positive Ns, ms and bs, the square of the matrix element joining the Lz eigenstates ms − 1 and ms + 1 equals q²[(1 − ms²/Ns)² − ms²/Ns²], where q = bs·Ns/2. -/
theorem squared_ladder_coupling_in_terms_of_mathieu_parameter (Ns ms bs : ℝ) (hNs : 0 < Ns) (hms : 0 < ms) (hbs : 0 < bs) :
    (bs / 2) ^ 2 * (Ns - ms * (ms - 1)) * (Ns - ms * (ms + 1)) = (bs * Ns / 2) ^ 2 * ((1 - ms ^ 2 / Ns) ^ 2 - ms ^ 2 / Ns ^ 2) := by
  field_simp
  ring

/-- For positive ch, th and bs, the derivative of the Cartesian coordinate y with respect to the sphero-conal coordinate u, at fixed th, is yu = −√pp·√rr·sin(ch)/√(1+bs). -/
theorem sphero_conal_derivative_of_y_with_respect_to_u (ch th bs pp rr yu : ℝ) (hch : 0 < ch) (hth : 0 < th) (hbs : 0 < bs)
    (epp : pp = 1 - bs * cos (2 * ch)) (err : rr = 1 + bs - (1 - bs) * (cos th) ^ 2)
    (eyu : yu = √pp * deriv (fun ch ↦ cos ch * √(1 + bs - (1 - bs) * (cos th) ^ 2) / √(1 + bs)) ch) :
    yu = (-√pp) * √rr * sin ch / √(1 + bs) := by
  subst eyu err epp
  have hder : HasDerivAt (fun ch ↦ cos ch * √(1 + bs - (1 - bs) * (cos th) ^ 2) / √(1 + bs)) _ ch :=
    ((hasDerivAt_id' _).cos.mul_const (√(1 + bs - (1 - bs) * (cos th) ^ 2))).div_const (√(1 + bs))
  rw [hder.deriv]
  ring

/-- For positive ch, th and bs, the derivative of the Cartesian coordinate z with respect to the sphero-conal coordinate v, at fixed ch, is zv = −√pp·√rr·sin(th)/√(1+bs). -/
theorem sphero_conal_derivative_of_z_with_respect_to_v (ch th bs pp rr zv : ℝ) (hch : 0 < ch) (hth : 0 < th) (hbs : 0 < bs)
    (epp : pp = 1 - bs * cos (2 * ch)) (err : rr = 1 + bs - (1 - bs) * (cos th) ^ 2)
    (ezv : zv = √rr * deriv (fun th ↦ cos th * √(1 - bs * cos (2 * ch)) / √(1 + bs)) th) :
    zv = (-√pp) * √rr * sin th / √(1 + bs) := by
  subst ezv err epp
  have hder : HasDerivAt (fun th ↦ cos th * √(1 - bs * cos (2 * ch)) / √(1 + bs)) _ th :=
    ((hasDerivAt_id' _).cos.mul_const (√(1 - bs * cos (2 * ch)))).div_const (√(1 + bs))
  rw [hder.deriv]
  ring

end NearProlateRigidRotorIdentitiesOn
